import Mathlib

/-!
# Fragility index of a Vogel–Fulcher–Tammann liquid

A liquid's viscosity is assumed to follow the Vogel–Fulcher–Tammann (VFT) law η(T) = η₀ exp[d·u/(T − u)] for temperatures T > u. Here η₀ is the prefactor, d > 0 the strength parameter and u > 0 the VFT temperature. The glass transition temperature Tg is defined by a fixed viscosity η(Tg) = ηg, and n = log₁₀(ηg/η₀) > 0, so that Tg = u·(1 + d/(n·ln 10)). The variables y = Tg/T and q = 1/T are the scaled and the plain inverse temperature. The fragility index m is the derivative of log₁₀ η with respect to y at y = 1. The symbol w is a temperature above u at which the viscosity can be held fixed; with η₀ also fixed, d is then proportional to (w − u)/u. In the theorems, log is the natural logarithm.
-/

open Real

namespace FragilityIndexOfAVogelFulcher

/-- The derivative of log₁₀(η/η₀) with respect to y = Tg/T at y = 1, the fragility index of the VFT liquid, is m = n + ln 10·n²/d. -/
theorem vft_fragility_index (d u n : ℝ) (hd : 0 < d) (hu : 0 < u) (hn : 0 < n)
    (hne : log 10 * (u * (1 + d / (log 10 * n)) / 1 - u) ≠ 0) (hne1 : log 10 * n ≠ 0) :
    deriv (fun y ↦ d * u / (log 10 * (u * (1 + d / (log 10 * n)) / y - u))) 1 = n + log 10 * n ^ 2 / d := by
  have hder : HasDerivAt (fun y ↦ d * u / (log 10 * (u * (1 + d / (log 10 * n)) / y - u))) _ 1 :=
    (hasDerivAt_const _ (d * u)).fun_div ((((hasDerivAt_const _ (u * (1 + d / (log 10 * n)))).fun_div (hasDerivAt_id' _) (by positivity)).sub_const u).const_mul (log 10)) (by positivity)
  rw [hder.deriv]
  grind

/-- At fixed n, the strength d times the derivative of m = n + ln 10·n²/d with respect to d equals −ln 10·n²/d, the negative of the excess m − n. -/
theorem fragility_log_derivative_in_strength (d n : ℝ) (hd : 0 < d) (hn : 0 < n) :
    d * deriv (fun d ↦ n + log 10 * n ^ 2 / d) d = (-log 10) * n ^ 2 / d := by
  have hder : HasDerivAt (fun d ↦ n + log 10 * n ^ 2 / d) _ d :=
    ((hasDerivAt_const _ (log 10 * n ^ 2)).fun_div (hasDerivAt_id' _) (by positivity)).const_add n
  rw [hder.deriv]
  field_simp
  ring

/-- At fixed strength d, the derivative of m = n + ln 10·n²/d with respect to n, the number of decades between η₀ and ηg, is 1 + 2·ln 10·n/d. -/
theorem fragility_derivative_in_viscosity_decades (d n : ℝ) (hd : 0 < d) (hn : 0 < n) :
    deriv (fun n ↦ n + log 10 * n ^ 2 / d) n = 1 + 2 * log 10 * n / d := by
  have hder : HasDerivAt (fun n ↦ n + log 10 * n ^ 2 / d) _ n :=
    (hasDerivAt_id' _).fun_add ((((hasDerivAt_id' _).fun_pow 2).const_mul (log 10)).div_const d)
  rw [hder.deriv]
  ring

/-- The derivative of ln(η/η₀) with respect to q = 1/T at the glass transition, which is the apparent activation energy divided by Boltzmann's constant, equals ln 10·Tg·m with m = n + ln 10·n²/d. -/
theorem apparent_activation_energy_at_glass_transition (d u n : ℝ) (hd : 0 < d) (hu : 0 < u) (hn : 0 < n)
    (hne : 1 / (1 / (u * (1 + d / (log 10 * n)))) - u ≠ 0)
    (hne1 : 1 / (u * (1 + d / (log 10 * n))) ≠ 0) (hne2 : u * (1 + d / (log 10 * n)) ≠ 0)
    (hne3 : log 10 * n ≠ 0) :
    deriv (fun q ↦ d * u / (1 / q - u)) (1 / (u * (1 + d / (log 10 * n)))) = log 10 * u * (1 + d / (log 10 * n)) * (n + log 10 * n ^ 2 / d) := by
  have hder : HasDerivAt (fun q ↦ d * u / (1 / q - u)) _ (1 / (u * (1 + d / (log 10 * n)))) :=
    (hasDerivAt_const _ (d * u)).fun_div (((hasDerivAt_const _ 1).fun_div (hasDerivAt_id' _) (by positivity)).sub_const u) (by positivity)
  rw [hder.deriv]
  grind

/-- At fixed w, the logarithmic derivative of (w − u)/u with respect to ln u is −w/(w − u). The strength d is proportional to (w − u)/u when η₀ and the viscosity at temperature w are held. -/
theorem strength_elasticity_at_fixed_hot_viscosity (u w : ℝ) (hu : 0 < u) (hw : 0 < w) (hne : (w - u) / u ≠ 0) (hne1 : w - u ≠ 0) :
    u * deriv (fun u ↦ (w - u) / u) u / ((w - u) / u) = (-w) / (w - u) := by
  have hder : HasDerivAt (fun u ↦ (w - u) / u) _ u :=
    ((hasDerivAt_id' _).const_sub w).fun_div (hasDerivAt_id' _) (by positivity)
  rw [hder.deriv]
  field_simp
  ring

end FragilityIndexOfAVogelFulcher
